import Mathlib

/-!
# Effective number of critical bumps in a square array: two algebraic steps

A detector is joined to its readout chip by nn × nn indium bumps on a square lattice. Each bump's load is proportional to its distance from the centre, strengths are independent with a common Weibull law of modulus m, and the array fails with its first bump. The effective number of critical bumps is the number of bumps at the corner load that would give the same failure probability.

Here nn is the number of bumps per side, and x is the index of a row counted inward from the nearer edge; all variables are treated as real. That row lies at the distance u = 2x/(nn − 1) from the edge, in units of the array's half-side. With λ = m/(nn − 1), the effective number is approximated for large m by 4/(1 − exp(−λ))², a geometric sum over the four corners.
-/

open Real

namespace EffectiveNumberOfCriticalBumpsIn

/-- For the row with index x, at the scaled distance u = 2x/(nn − 1) from the edge, the quadratic term m·u²/4 equals λ²x²/m, where λ = m/(nn − 1). -/
theorem quadratic_edge_distance_term_in_row_index (x m nn : ℝ) (hx : 0 < x) (hm : 0 < m) (hnn : 0 < nn) (hne : nn - 1 ≠ 0) :
    m * (2 * x / (nn - 1)) ^ 2 / 4 = (m / (nn - 1)) ^ 2 * x ^ 2 / m := by
  field_simp
  ring

/-- With λ = m/(nn − 1), the four-corner expression 4/(1 − exp(−λ))² equals 4·nn²/m² multiplied by the factors (1 − 1/nn)² and (λ/(1 − exp(−λ)))². -/
theorem four_corner_count_factorization (m nn : ℝ) (hm : 0 < m) (hnn : 0 < nn) (hne : (1 - exp ((-m) / (nn - 1))) ^ 2 ≠ 0)
    (hne1 : nn - 1 ≠ 0) (hne2 : 1 - exp ((-m) / (nn - 1)) ≠ 0) :
    4 / (1 - exp ((-m) / (nn - 1))) ^ 2 = 4 * nn ^ 2 / m ^ 2 * (1 - 1 / nn) ^ 2 * (m / (nn - 1) / (1 - exp ((-m) / (nn - 1)))) ^ 2 := by
  field_simp

end EffectiveNumberOfCriticalBumpsIn
